import Mathlib

/-!
# Interface traps and drain current in an n-channel transistor

Hot carriers have left electron-occupied interface traps in part of the channel of an n-channel transistor. In strong inversion, the surface potential ps and the magnitude Qb of the depletion charge per unit area keep their fresh values. Cy is the gate oxide capacitance per unit area, Vy the gate voltage and Vf the fresh flat-band voltage. In the first theorem, Ny is the magnitude of the trapped charge per unit area. In the second, Ny is the number of occupied traps per unit area, the damaged mobility is the fresh one divided by 1 + ay·Ny, and by' is the elementary charge divided by the product of Cy and the fresh overdrive. In the third, py is the distance from the source to the pinch-off point, with no traps in between. The saturation current is 1/(2·py) times a factor independent of py.
-/

open Real

namespace InterfaceTrapsAndDrainCurrentIn

/-- The magnitude of the mobile charge per unit area, Cy·(Vy − threshold) − Ny with the fresh threshold Vf + ps + Qb/Cy, satisfies the voltage balance through the gate oxide. -/
theorem mobile_charge_satisfies_gate_voltage_balance (Cy Qb Ny ps Vf Vy : ℝ) (hCy : 0 < Cy) (hQb : 0 < Qb) (hNy : 0 < Ny) (hps : 0 < ps)
    (hVf : 0 < Vf) (hVy : 0 < Vy) :
    Vf + ps + (Cy * (Vy - (Vf + ps + Qb / Cy)) - Ny + Qb + Ny) / Cy = Vy := by
  field_simp
  ring

/-- The derivative of the ratio of damaged to fresh sheet resistance with respect to the trap density Ny, taken at Ny = 0, is the sum of the mobility term ay and the charge term by'. -/
theorem deriv_sheet_resistance_ratio_at_zero_trap_density (ay by' : ℝ) (hay : 0 < ay) (hby' : 0 < by') (hne : 1 - by' * 0 ≠ 0) :
    deriv (fun Ny ↦ (1 + ay * Ny) / (1 - by' * Ny)) 0 = ay + by' := by
  have hder : HasDerivAt (fun Ny ↦ (1 + ay * Ny) / (1 - by' * Ny)) _ 0 :=
    (((hasDerivAt_id' _).const_mul ay).const_add 1).fun_div (((hasDerivAt_id' _).const_mul by').const_sub 1) (by positivity)
  rw [hder.deriv]
  ring

/-- The derivative of the logarithm of the saturation current with respect to the pinch-off distance py is −1/py. -/
theorem deriv_log_saturation_current_wrt_pinch_off_distance (py : ℝ) (hpy : 0 < py) :
    deriv (fun py ↦ log (1 / (2 * py))) py = (-1) / py := by
  have hder : HasDerivAt (fun py ↦ log (1 / (2 * py))) _ py :=
    ((hasDerivAt_const _ 1).fun_div ((hasDerivAt_id' _).const_mul 2) (by positivity)).log (by positivity)
  rw [hder.deriv]
  field_simp
  ring

end InterfaceTrapsAndDrainCurrentIn
